import Mathlib

/-!
# Variance of the number of good cores on a chip with clustered faults

A chip carries identical cores. Each chip draws one gamma-distributed multiplier G of its fault rate. Given G, the cores' fault numbers are independent Poisson variables of mean mG, so a core is good (has no fault) with probability p = exp(−mG). K counts the good cores.

Averaging over G, u = E[p] is the probability that one named core is good, v = E[p²] that two named cores are good, and w = E[p³] that three are. The number of cores is q, so E[K] = qu. A core's good/bad indicator has variance u(1 − u), and two different indicators have covariance v − u². The theorems are algebraic identities in positive real u, v, w and q; the outcome probabilities and variance components entering them are taken from this model.
-/

open Real

namespace VarianceOfTheNumberOfGood

/-- For two cores, with both good with probability v and exactly one good with probability 2(u − v), the mean square of K minus its squared mean (2u)² equals twice the single-core variance plus twice the covariance. -/
theorem two_core_variance_from_outcomes (u v : ℝ) (hu : 0 < u) (hv : 0 < v) :
    4 * v + 2 * (u - v) - (2 * u) ^ 2 = 2 * u * (1 - u) + 2 * (v - u ^ 2) := by
  ring

/-- For three cores, with exactly three, two and one good with probabilities w, 3(v − w) and 3(u − 2v + w), the mean square of K minus its squared mean (3u)² equals three times the single-core variance plus six times the covariance. -/
theorem three_core_variance_from_outcomes (u v w : ℝ) (hu : 0 < u) (hv : 0 < v) (hw : 0 < w) :
    9 * w + 4 * 3 * (v - w) + 3 * (u - 2 * v + w) - (3 * u) ^ 2 = 3 * u * (1 - u) + 6 * (v - u ^ 2) := by
  ring

/-- For q cores, the average variance of K at fixed G, q(u − v), plus the variance over G of its conditional mean, q²(v − u²), equals the binomial variance qu(1 − u) plus q(q − 1) times the covariance v − u². -/
theorem variance_components_sum_to_binomial_plus_covariance (u v q : ℝ) (hu : 0 < u) (hv : 0 < v) (hq : 0 < q) :
    q * (u - v) + q ^ 2 * (v - u ^ 2) = q * u * (1 - u) + q * (q - 1) * (v - u ^ 2) := by
  ring

end VarianceOfTheNumberOfGood
